import Mathlib

/-!
# Elastic surface strain of a substrate bent by a thin coating

A free, linearly elastic substrate of biaxial modulus Ms and thickness hs carries a thin, perfectly bonded coating on one face. Stresses are equibiaxial, deflections are small, and gravity and edge effects are neglected. The coating has biaxial modulus Mf and thickness tf, and carries a force per unit width Ff (stress times thickness). Tension is positive, and the theorems take Ff > 0.

With z running from the substrate midplane toward the coating, the substrate's elastic in-plane strain is e0 − k0·z. Here e0 is the midplane strain and k0 is the curvature, positive when the coated face, at z = hs/2, is concave. The results of force and moment balance, e0 = −Ff/(Ms·hs) and Stoney's formula k0 = 6·Ff/(Ms·hs²), are taken as hypotheses. The ratio η = Mf·tf/(Ms·hs) compares the in-plane stiffness of the coating with that of the substrate.
-/

open Real

namespace ElasticSurfaceStrainOfASubstrate

/-- The elastic strain of the substrate at its coated face, e0 − k0·hs/2, equals −4·Ff/(Ms·hs). -/
theorem elastic_strain_at_coated_surface (Ms hs Ff e0 k0 : ℝ) (hMs : 0 < Ms) (hhs : 0 < hs) (hFf : 0 < Ff)
    (ee0 : e0 = (-Ff) / (Ms * hs)) (ek0 : k0 = 6 * Ff / (Ms * hs ^ 2)) :
    e0 - k0 * hs / 2 = (-4) * Ff / (Ms * hs) := by
  subst ek0 ee0
  field_simp
  ring

/-- The substrate's elastic surface strain times the coating's in-plane stiffness Mf·tf, which is that strain's contribution to the coating force per unit width, equals −4·η·Ff, where η = Mf·tf/(Ms·hs). -/
theorem coating_force_contribution_of_surface_strain (Ms hs Ff Mf tf e0 k0 : ℝ) (hMs : 0 < Ms) (hhs : 0 < hs) (hFf : 0 < Ff) (hMf : 0 < Mf)
    (htf : 0 < tf) (ee0 : e0 = (-Ff) / (Ms * hs)) (ek0 : k0 = 6 * Ff / (Ms * hs ^ 2)) :
    Mf * tf * (e0 - k0 * hs / 2) = (-4) * (Mf * tf / (Ms * hs)) * Ff := by
  subst ek0 ee0
  field_simp
  ring

end ElasticSurfaceStrainOfASubstrate
